import Mathlib

/-!
# Strains of a screw dislocation and of a decaying radial displacement

A straight screw dislocation lies along the axis of a body treated as a continuum. B is the jump in axial displacement over one circuit. In Cartesian coordinates v and w perpendicular to the axis, the axial displacement is B/(2π)·arctan(w/v), the only displacement.

With uniform free heating added, ep is the thermal strain, and r, t and z are the distance from the axis, the angle about it and the axial coordinate before deformation. The point moves to the Cartesian position ((1 + ep)·r·cos t, (1 + ep)·r·sin t, (1 + ep)·z + B·t/(2π)), and gs = B/(2πr) is the shear strain 2ε_θz of the dislocation alone.

The last theorem concerns a separate, spherically symmetric case: r is the distance from the centre, B is the decay length, and exp(−r/B) is the radial displacement divided by its constant amplitude.
-/

open Real

namespace StrainsOfAScrewDislocationAnd

/-- The derivative of the axial displacement with respect to w, which is the small shear strain 2ε_wz, equals B/(2πv) divided by 1 + (w/v)². -/
theorem screw_dislocation_shear_strain_along_w (v w B : ℝ) (hv : 0 < v) (hw : 0 < w) (hB : 0 < B) :
    deriv (fun w ↦ B / (2 * π) * arctan (w / v)) w = B / (2 * π * v) / (1 + (w / v) ^ 2) := by
  have hder : HasDerivAt (fun w ↦ B / (2 * π) * arctan (w / v)) _ w :=
    ((hasDerivAt_id' _).div_const v).arctan.const_mul (B / (2 * π))
  rw [hder.deriv]
  ring

/-- The derivative of the axial displacement with respect to v, which is the small shear strain 2ε_vz, equals −B/(2πv) times w/v, divided by 1 + (w/v)². -/
theorem screw_dislocation_shear_strain_along_v (v w B : ℝ) (hv : 0 < v) (hw : 0 < w) (hB : 0 < B) :
    deriv (fun v ↦ B / (2 * π) * arctan (w / v)) v = (-B) / (2 * π * v) * (w / v) / (1 + (w / v) ^ 2) := by
  have hder : HasDerivAt (fun v ↦ B / (2 * π) * arctan (w / v)) _ v :=
    ((hasDerivAt_const _ w).fun_div (hasDerivAt_id' _) (by positivity)).arctan.const_mul (B / (2 * π))
  rw [hder.deriv]
  ring

/-- For the heated body with the dislocation, the Green–Lagrange shear component E_θz equals (1 + ep)·gs/2. -/
theorem green_lagrange_shear_of_heated_screw_dislocation (r t z B ep gs : ℝ) (hr : 0 < r) (ht : 0 < t) (hz : 0 < z) (hB : 0 < B) (hep : 0 < ep)
    (egs : gs = B / (2 * π * r)) :
    (deriv (fun t ↦ (1 + ep) * r * cos t) t * 0 + deriv (fun t ↦ (1 + ep) * r * sin t) t * 0 + deriv (fun t ↦ (1 + ep) * z + B * t / (2 * π)) t * deriv (fun z ↦ (1 + ep) * z + B * t / (2 * π)) z) / (2 * r) = (1 + ep) * gs / 2 := by
  subst egs
  have hder1 : HasDerivAt (fun t ↦ (1 + ep) * r * cos t) _ t :=
    (hasDerivAt_id' _).cos.const_mul ((1 + ep) * r)
  have hder2 : HasDerivAt (fun t ↦ (1 + ep) * r * sin t) _ t :=
    (hasDerivAt_id' _).sin.const_mul ((1 + ep) * r)
  have hder3 : HasDerivAt (fun t ↦ (1 + ep) * z + B * t / (2 * π)) _ t :=
    (((hasDerivAt_id' _).const_mul B).div_const (2 * π)).const_add ((1 + ep) * z)
  have hder4 : HasDerivAt (fun z ↦ (1 + ep) * z + B * t / (2 * π)) _ z :=
    ((hasDerivAt_id' _).const_mul (1 + ep)).add_const (B * t / (2 * π))
  rw [hder1.deriv, hder2.deriv, hder3.deriv, hder4.deriv]
  ring

/-- The small volume strain of the exponentially decaying radial displacement, divided by the amplitude, equals exp(−r/B)·(2/r − 1/B). -/
theorem volume_strain_of_decaying_radial_displacement (r B : ℝ) (hr : 0 < r) (hB : 0 < B) :
    deriv (fun r ↦ r ^ 2 * exp ((-r) / B)) r / r ^ 2 = exp ((-r) / B) * (2 / r - 1 / B) := by
  have hder : HasDerivAt (fun r ↦ r ^ 2 * exp ((-r) / B)) _ r :=
    ((hasDerivAt_id' _).fun_pow 2).fun_mul ((hasDerivAt_id' _).fun_neg.div_const B).exp
  rw [hder.deriv]
  field_simp
  ring

end StrainsOfAScrewDislocationAnd
